import Mathlib

/-!
# Germanium fraction during condensation of SiGe on silicon-on-insulator

A SiGe layer on a silicon film above a buried oxide is oxidized from the top. Only silicon is removed, no other semiconductor atoms leave, the area is constant, and the remaining film is completely mixed.

In the first theorem, atomic density is constant. Here q is the total initial semiconductor thickness, u the thickness removed, and p the initial average germanium fraction times q. Counting atoms gives the germanium fraction p/(q − u).

In the second theorem, the volume per atom at germanium fraction x is that of silicon times 1 + g·x. Here p is the SiGe layer's initial germanium fraction, q that layer's initial thickness, and s the final semiconductor thickness. The length ℓ = p·q/(1 + g·p) is the number of germanium atoms per unit area times silicon's volume per atom. Counting atoms gives the final germanium fraction ℓ/(s − g·ℓ).
-/

open Real

namespace GermaniumFractionDuringCondensationOfSige

/-- The derivative of the constant-density germanium fraction p/(q − u) with respect to the removed thickness u equals the square of that fraction divided by p, for positive u, p and q with nonzero remaining thickness q − u. -/
theorem germanium_fraction_slope_eq_square_div_initial_content (u p q : ℝ) (hu : 0 < u) (hp : 0 < p) (hq : 0 < q) (hne : q - u ≠ 0) :
    deriv (fun u ↦ p / (q - u)) u = (p / (q - u)) ^ 2 / p := by
  have hder : HasDerivAt (fun u ↦ p / (q - u)) _ u :=
    (hasDerivAt_const _ p).fun_div ((hasDerivAt_id' _).const_sub q) hne
  rw [hder.deriv]
  field_simp
  ring

/-- With ℓ = p·q/(1 + g·p), the volume-corrected germanium fraction ℓ/(s − g·ℓ) equals p·q/(s − g·p·(q − s)), for positive p, q, g and s and nonzero denominators. -/
theorem volume_corrected_fraction_in_terms_of_initial_layer (p q g s : ℝ) (hp : 0 < p) (hq : 0 < q) (hg : 0 < g) (hs : 0 < s)
    (hne : s - g * p * q / (1 + g * p) ≠ 0) (hne1 : s - g * p * (q - s) ≠ 0) :
    p * q / (1 + g * p) / (s - g * p * q / (1 + g * p)) = p * q / (s - g * p * (q - s)) := by
  field_simp
  ring

end GermaniumFractionDuringCondensationOfSige
